import Mathlib

/-!
# Gaussian product exponent and reduced exponent for the (ps|ss) electron-repulsion integral

The electron-repulsion integral (ps|ss) couples two products of Gaussians, one for each electron. In the first product, the Gaussians have exponents a > 0 and b > 0, and their centres have z coordinates Az and Bz; z is the electron's coordinate along that axis. By definition, pg = a + b is the exponent sum and Pg = (a·Az + b·Bz)/pg is the z coordinate of the product's centre.

In a model of H₂, a p function has exponent a and all three s functions have exponent b, so the second product has exponent sum q = 2b. The integral then involves the reduced exponent ρ = pg·q/(pg + q) = 2b(a + b)/(a + 3b). The exponent ratio is y = a/b > 0, so y·b stands for a.
-/

open Real

namespace GaussianProductExponentAndReducedExponent

/-- Along the z axis, the sum a(z − Az)² + b(z − Bz)² in the exponent of a product of two Gaussians equals the z-independent term (ab/pg)(Az − Bz)² plus the single square pg(z − Pg)² centred at Pg. -/
theorem gaussian_product_exponent_completed_square (a b Az Bz z pg Pg : ℝ) (ha : 0 < a) (hb : 0 < b) (epg : pg = a + b)
    (ePg : Pg = (a * Az + b * Bz) / pg) :
    a * (z - Az) ^ 2 + b * (z - Bz) ^ 2 = a * b / pg * (Az - Bz) ^ 2 + pg * (z - Pg) ^ 2 := by
  subst ePg epg
  field_simp
  ring

/-- With a = y·b, the reduced exponent 2b(a + b)/(a + 3b) of the H₂ model equals 2b(1 + y)/(3 + y). -/
theorem reduced_exponent_in_terms_of_exponent_ratio (b y : ℝ) (hb : 0 < b) (hy : 0 < y) :
    2 * b * (y * b + b) / (y * b + 3 * b) = 2 * b * (1 + y) / (3 + y) := by
  field_simp
  ring

end GaussianProductExponentAndReducedExponent
